import Mathlib

/-!
# Order dependence and non-additivity of polarisation energies in RVS and CSOV

Two sites A and B carry fixed point charges and acquire axial induced dipoles yA, yB, with positive polarisabilities aA, aB, in classical vacuum electrostatics. EA, EB are the permanent charges' axial fields at A and B; T = 2/(4πε₀R³) couples the dipoles at separation R. The polarisation energy is

Us = yA²/(2aA) + yB²/(2aB) − yA·EA − yB·EB − T·yA·yB.

Fld is the total field at A. Abbreviations: uAs = aA·EA²/2, uBs = aB·EB²/2, Cs = T·aA·aB·EA·EB, xs = aA·aB·T², wAs = aA·(EA+T·aB·EB)²/2, wBs = aB·(EB+T·aA·EA)²/2.

A released dipole becomes polarisability times total field; the other stays frozen. The RVS scheme releases one site from the unpolarised state, giving dipole dA1 or dB1 and energy VA1 or VB1. The CSOV scheme then releases the other, giving dipole dB2 and energy VAB (A first), or dA2 and VBA (B first).
-/

open Real

namespace OrderDependenceAndNonAdditivityOf

/-- The energy of dipole yA in a fixed field Fld, internal cost included, equals the square term (yA − aA·Fld)²/(2aA) minus aA·Fld²/2. -/
theorem dipole_energy_completed_square (aA yA Fld : ℝ) (haA : 0 < aA) :
    yA ^ 2 / (2 * aA) - yA * Fld = (yA - aA * Fld) ^ 2 / (2 * aA) - aA * Fld ^ 2 / 2 := by
  field_simp
  ring

/-- The square of the mutual term Cs equals four times the product of the round-trip factor xs and the single-site stabilisation energies uAs and uBs. -/
theorem mutual_term_squared (aA aB T EA EB Cs uAs uBs xs : ℝ) (haA : 0 < aA) (haB : 0 < aB) (hT : 0 < T)
    (eCs : Cs = T * aA * aB * EA * EB) (euAs : uAs = aA * EA ^ 2 / 2)
    (euBs : uBs = aB * EB ^ 2 / 2) (exs : xs = aA * aB * T ^ 2) :
    Cs ^ 2 = 4 * xs * uAs * uBs := by
  subst exs euBs euAs eCs
  ring

/-- With both RVS dipoles present at once, the polarisation energy is the sum of the RVS shares, −uAs − uBs, plus the interaction term −Cs. -/
theorem energy_with_both_rvs_dipoles (aA aB T EA EB Cs dA1 dB1 uAs uBs : ℝ) (haA : 0 < aA) (haB : 0 < aB) (hT : 0 < T)
    (eCs : Cs = T * aA * aB * EA * EB) (edA1 : dA1 = aA * EA) (edB1 : dB1 = aB * EB)
    (euAs : uAs = aA * EA ^ 2 / 2) (euBs : uBs = aB * EB ^ 2 / 2) :
    dA1 ^ 2 / (2 * aA) + dB1 ^ 2 / (2 * aB) - dA1 * EA - dB1 * EB - T * dA1 * dB1 = (-uAs) - uBs - Cs := by
  subst euBs euAs edB1 edA1 eCs
  field_simp
  ring

/-- The CSOV total with A first minus the total with B first equals T²·aA·aB·(aB·EB² − aA·EA²)/2, that is, xs·(uBs − uAs). -/
theorem difference_of_csov_totals (aA aB T EA EB dA1 dB2 VAB dB1 dA2 VBA : ℝ) (haA : 0 < aA) (haB : 0 < aB) (hT : 0 < T)
    (edA1 : dA1 = aA * EA) (edB2 : dB2 = aB * (EB + T * dA1))
    (eVAB : VAB = dA1 ^ 2 / (2 * aA) + dB2 ^ 2 / (2 * aB) - dA1 * EA - dB2 * EB - T * dA1 * dB2)
    (edB1 : dB1 = aB * EB) (edA2 : dA2 = aA * (EA + T * dB1))
    (eVBA : VBA = dA2 ^ 2 / (2 * aA) + dB1 ^ 2 / (2 * aB) - dA2 * EA - dB1 * EB - T * dA2 * dB1) :
    VAB - VBA = T ^ 2 * aA * aB * (aB * EB ^ 2 - aA * EA ^ 2) / 2 := by
  subst eVBA edA2 edB1 eVAB edB2 edA1
  field_simp
  ring

end OrderDependenceAndNonAdditivityOf
